import Mathlib

/-!
# Interdiffusion in a silicon–germanium couple: flux and concentration identities

Two silicon–germanium alloys of different composition, both containing germanium, form a planar single-phase diffusion couple with unreacted ends. Volume changes only along x. The germanium mole fraction is nm1 at the left end, np1 at the right end and n1 at a chosen plane, where y = (n1 − nm1)/(np1 − nm1).

The plane lies at distance x1 to the right of the original contact plane, in a frame tied to the left end. With Y(x) the normalised composition and V(x) the molar volume, P1 is the integral of Y/V over x up to the plane, and Q1 that of (1 − Y)/V beyond it. JB and JT are the germanium and total molar fluxes at the plane.

The molar volume at the plane is v1 in general, and vx if the partial molar volumes va (silicon) and vb (germanium) are constant; vlo and vhi are then its values at the left and right ends.
-/

open Real

namespace InterdiffusionInASiliconGermaniumCouple

/-- When x1·y/v1 − P1 and x1·(1 − y)/v1 + Q1 are weighted by 1 − y and y and subtracted, the terms with the plane's position x1 cancel. What remains is −((1 − y)·P1 + y·Q1). -/
theorem plane_position_cancels_in_weighted_difference (y x1 v1 P1 Q1 : ℝ) (hy : 0 < y) (hx1 : 0 < x1) (hv1 : 0 < v1) (hP1 : 0 < P1)
    (hQ1 : 0 < Q1) :
    (1 - y) * (x1 * y / v1 - P1) - y * (x1 * (1 - y) / v1 + Q1) = -((1 - y) * P1 + y * Q1) := by
  ring

/-- The fluxes (JB − nm1·JT)/(np1 − nm1) and (np1·JT − JB)/(np1 − nm1), weighted by 1 − y and y and subtracted, give the germanium flux relative to the total flux, JB − n1·JT, divided by np1 − nm1. -/
theorem weighted_flux_difference_eq_interdiffusion_flux (y nm1 np1 JB JT n1 : ℝ) (hy : 0 < y) (hnm1 : 0 < nm1) (hnp1 : 0 < np1) (hJB : 0 < JB)
    (hJT : 0 < JT) (hne : np1 - nm1 ≠ 0) (en1 : n1 = nm1 + y * (np1 - nm1)) :
    (1 - y) * (JB - nm1 * JT) / (np1 - nm1) - y * (np1 * JT - JB) / (np1 - nm1) = (JB - n1 * JT) / (np1 - nm1) := by
  subst en1
  ring

/-- If the molar volume is linear in the mole fraction and the germanium concentrations at the two ends differ, the germanium concentration at the plane, normalised to run from 0 at the left end to 1 at the right end, equals y·vhi/vx. -/
theorem normalised_concentration_of_linear_molar_volume (y nm1 np1 va vb n1 vhi vlo vx : ℝ) (hy : 0 < y) (hnm1 : 0 < nm1) (hnp1 : 0 < np1)
    (hva : 0 < va) (hvb : 0 < vb) (hne : np1 / vhi - nm1 / vlo ≠ 0) (hne1 : vx ≠ 0)
    (hne2 : vlo ≠ 0) (hne3 : vhi ≠ 0) (en1 : n1 = nm1 + y * (np1 - nm1))
    (evhi : vhi = va + (vb - va) * np1) (evlo : vlo = va + (vb - va) * nm1)
    (evx : vx = va + (vb - va) * n1) :
    (n1 / vx - nm1 / vlo) / (np1 / vhi - nm1 / vlo) = y * vhi / vx := by
  subst evx evlo evhi en1
  grind

/-- If the molar volume is linear in the mole fraction, one minus y·vhi/vx equals (1 − y)·vlo/vx. -/
theorem complement_of_normalised_concentration (y nm1 np1 va vb vhi vlo n1 vx : ℝ) (hy : 0 < y) (hnm1 : 0 < nm1) (hnp1 : 0 < np1)
    (hva : 0 < va) (hvb : 0 < vb) (hne : vx ≠ 0) (evhi : vhi = va + (vb - va) * np1)
    (evlo : vlo = va + (vb - va) * nm1) (en1 : n1 = nm1 + y * (np1 - nm1))
    (evx : vx = va + (vb - va) * n1) :
    1 - y * vhi / vx = (1 - y) * vlo / vx := by
  subst evx en1 evlo evhi
  field_simp
  ring

end InterdiffusionInASiliconGermaniumCouple
